import Mathlib

/-!
# Sensitivity of radical loss and sticking probabilities to slit cavity readings

C₂H radicals enter the gap between two unbounded parallel plates through a long slit in the top plate and bounce between the faces without gas-phase collisions. Escape through the slit is neglected. At each impact a radical is lost with probability b, which includes sticking with probability s. Each sticking radical deposits two carbon atoms.

X and Y are the measured carbon atoms per unit slit length on the bottom and top inner faces, and k is a calibration factor multiplying both. Z is the number of radicals entering per unit slit length (fluence times slit width). Counting impacts gives b = 1 − Y/X, the sticking probability sfun = s = k(X² − Y²)/(2ZX), and the fraction of lost radicals that stick, ffun = s/b = k(X + Y)/(2Z). These formulas are taken as given. The relative sensitivity of a quantity q to a variable x is (x/q)·∂q/∂x.
-/

open Real

namespace SensitivityOfRadicalLossAndSticking

/-- The derivative of the inferred loss probability b = 1 − Y/X with respect to the bottom carbon count X, multiplied by X, equals the deposit ratio Y/X. -/
theorem loss_probability_sensitivity_to_bottom_count (X Y : ℝ) (hX : 0 < X) (hY : 0 < Y) :
    X * deriv (fun X ↦ 1 - Y / X) X = Y / X := by
  have hder : HasDerivAt (fun X ↦ 1 - Y / X) _ X :=
    ((hasDerivAt_const _ Y).fun_div (hasDerivAt_id' _) (by positivity)).const_sub 1
  rw [hder.deriv]
  field_simp
  ring

/-- The derivative of the inferred loss probability b = 1 − Y/X with respect to the top carbon count Y, multiplied by Y, equals −Y/X. -/
theorem loss_probability_sensitivity_to_top_count (X Y : ℝ) (hX : 0 < X) (hY : 0 < Y) :
    Y * deriv (fun Y ↦ 1 - Y / X) Y = (-Y) / X := by
  have hder : HasDerivAt (fun Y ↦ 1 - Y / X) _ Y :=
    ((hasDerivAt_id' _).div_const X).const_sub 1
  rw [hder.deriv]
  ring

/-- Where the inferred sticking probability is nonzero, its relative sensitivity to the bottom carbon count X is (X² + Y²)/(X² − Y²). -/
theorem sticking_probability_relative_sensitivity_to_bottom_count (X Y Z k sfun : ℝ) (hX : 0 < X) (hY : 0 < Y) (hZ : 0 < Z) (hk : 0 < k) (hne : sfun ≠ 0)
    (hne1 : X ^ 2 - Y ^ 2 ≠ 0) (esfun : sfun = k * (X ^ 2 - Y ^ 2) / (2 * Z * X)) :
    X * deriv (fun X ↦ k * (X ^ 2 - Y ^ 2) / (2 * Z * X)) X / sfun = (X ^ 2 + Y ^ 2) / (X ^ 2 - Y ^ 2) := by
  subst esfun
  have hder : HasDerivAt (fun X ↦ k * (X ^ 2 - Y ^ 2) / (2 * Z * X)) _ X :=
    ((((hasDerivAt_id' _).fun_pow 2).sub_const (Y ^ 2)).const_mul k).fun_div ((hasDerivAt_id' _).const_mul (2 * Z)) (by positivity)
  rw [hder.deriv]
  field_simp
  ring

/-- Where the inferred sticking probability is nonzero, its relative sensitivity to the top carbon count Y is −2Y²/(X² − Y²). -/
theorem sticking_probability_relative_sensitivity_to_top_count (X Y Z k sfun : ℝ) (hX : 0 < X) (hY : 0 < Y) (hZ : 0 < Z) (hk : 0 < k) (hne : sfun ≠ 0)
    (hne1 : X ^ 2 - Y ^ 2 ≠ 0) (esfun : sfun = k * (X ^ 2 - Y ^ 2) / (2 * Z * X)) :
    Y * deriv (fun Y ↦ k * (X ^ 2 - Y ^ 2) / (2 * Z * X)) Y / sfun = (-2) * Y ^ 2 / (X ^ 2 - Y ^ 2) := by
  subst esfun
  have hder : HasDerivAt (fun Y ↦ k * (X ^ 2 - Y ^ 2) / (2 * Z * X)) _ Y :=
    ((((hasDerivAt_id' _).fun_pow 2).const_sub (X ^ 2)).const_mul k).div_const (2 * Z * X)
  rw [hder.deriv]
  field_simp
  ring

/-- Where the inferred sticking probability is nonzero, its relative sensitivity to the number Z of radicals entering per unit slit length is −1. -/
theorem sticking_probability_relative_sensitivity_to_entering_radicals (X Y Z k sfun : ℝ) (hX : 0 < X) (hY : 0 < Y) (hZ : 0 < Z) (hk : 0 < k) (hne : sfun ≠ 0)
    (esfun : sfun = k * (X ^ 2 - Y ^ 2) / (2 * Z * X)) :
    Z * deriv (fun Z ↦ k * (X ^ 2 - Y ^ 2) / (2 * Z * X)) Z / sfun = -1 := by
  subst esfun
  have hder : HasDerivAt (fun Z ↦ k * (X ^ 2 - Y ^ 2) / (2 * Z * X)) _ Z :=
    (hasDerivAt_const _ (k * (X ^ 2 - Y ^ 2))).fun_div (((hasDerivAt_id' _).const_mul 2).mul_const X) (by positivity)
  rw [hder.deriv]
  grind

/-- Where the inferred sticking probability is nonzero, its relative sensitivity to the common carbon calibration factor k is 1. -/
theorem sticking_probability_relative_sensitivity_to_calibration (X Y Z k sfun : ℝ) (hX : 0 < X) (hY : 0 < Y) (hZ : 0 < Z) (hk : 0 < k) (hne : sfun ≠ 0)
    (esfun : sfun = k * (X ^ 2 - Y ^ 2) / (2 * Z * X)) :
    k * deriv (fun k ↦ k * (X ^ 2 - Y ^ 2) / (2 * Z * X)) k / sfun = 1 := by
  subst esfun
  have hder : HasDerivAt (fun k ↦ k * (X ^ 2 - Y ^ 2) / (2 * Z * X)) _ k :=
    ((hasDerivAt_id' _).mul_const (X ^ 2 - Y ^ 2)).div_const (2 * Z * X)
  rw [hder.deriv]
  grind

/-- The relative sensitivity of the inferred sticking fraction s/b to the bottom carbon count X is X/(X + Y), the bottom face's share of the deposited carbon. -/
theorem sticking_fraction_relative_sensitivity_to_bottom_count (X Y Z k ffun : ℝ) (hX : 0 < X) (hY : 0 < Y) (hZ : 0 < Z) (hk : 0 < k)
    (effun : ffun = k * (X + Y) / (2 * Z)) :
    X * deriv (fun X ↦ k * (X + Y) / (2 * Z)) X / ffun = X / (X + Y) := by
  subst effun
  have hder : HasDerivAt (fun X ↦ k * (X + Y) / (2 * Z)) _ X :=
    (((hasDerivAt_id' _).add_const Y).const_mul k).div_const (2 * Z)
  rw [hder.deriv]
  field_simp

/-- The relative sensitivity of the inferred sticking fraction s/b to the top carbon count Y is Y/(X + Y), the top face's share of the deposited carbon. -/
theorem sticking_fraction_relative_sensitivity_to_top_count (X Y Z k ffun : ℝ) (hX : 0 < X) (hY : 0 < Y) (hZ : 0 < Z) (hk : 0 < k)
    (effun : ffun = k * (X + Y) / (2 * Z)) :
    Y * deriv (fun Y ↦ k * (X + Y) / (2 * Z)) Y / ffun = Y / (X + Y) := by
  subst effun
  have hder : HasDerivAt (fun Y ↦ k * (X + Y) / (2 * Z)) _ Y :=
    (((hasDerivAt_id' _).const_add X).const_mul k).div_const (2 * Z)
  rw [hder.deriv]
  field_simp

end SensitivityOfRadicalLossAndSticking
